import Mathlib

/-!
# Centrifugal distortion of symmetric linear triatomic and harmonic diatomic molecules

A rotating linear molecule stretches, giving rotational term values BₑX−DₑX²+…, with X=J(J+1) and Bₑ, Dₑ in wavenumbers. The following relations serve as premises.

In a symmetric linear triatomic, mY is each end atom's mass and rb each bond's equilibrium length. The harmonic potential for bond length changes δr₁, δr₂ is ½·fs·(δr₁²+δr₂²)+fc·δr₁·δr₂. Only the symmetric stretch, with squared angular frequency λ=(fs+fc)/mY, contributes to Dₑ. With ħ=1, hcBₑ=1/(4·mY·rb²) and hcDₑ=4(hcBₑ)³/λ.

A classically rotating diatomic has squared angular momentum ħ²X, reduced mass μ, and a harmonic bond of force constant f, equilibrium length rₑ and stretched length r. Here ys=(r−rₑ)/rₑ is the relative elongation and etas=ħ²X/(μrₑ⁴f)=DₑX/Bₑ. Centrifugal and restoring forces balance when etas=ys·(1+ys)³. In units of the rigid-rotor energy hcBₑX, the kinetic energy is 1/(1+ys)² and the bond energy is ys²/etas.
-/

open Real

namespace CentrifugalDistortionOfSymmetricLinearTriatomic

/-- For a symmetric linear triatomic with positive mY, rb, fs and fc, the expression 4(hcBₑ)³/λ for hcDₑ (with ħ = 1) equals 1/(16·mY²·rb⁶·(fs + fc)). -/
theorem symmetric_triatomic_distortion_constant_from_force_constants (rb fs mY fc : ℝ) (hrb : 0 < rb) (hfs : 0 < fs) (hmY : 0 < mY) (hfc : 0 < fc) :
    4 * (1 / (4 * mY * rb ^ 2)) ^ 3 / ((fs + fc) / mY) = 1 / (16 * mY ^ 2 * rb ^ 6 * (fs + fc)) := by
  field_simp
  ring

/-- At force balance with positive elongation ys, the kinetic and bond energies of the harmonic diatomic add up to (1 + 2·ys)/(1 + ys)³ times the rigid-rotor energy. -/
theorem harmonic_diatomic_energy_at_force_balance (ys etas : ℝ) (hys : 0 < ys) (eetas : etas = ys * (1 + ys) ^ 3) :
    1 / (1 + ys) ^ 2 + ys ^ 2 / etas = (1 + 2 * ys) / (1 + ys) ^ 3 := by
  subst eetas
  field_simp
  ring

/-- At force balance with positive elongation ys, the lowering below the rigid rotor, 1 − (1 + 2·ys)/(1 + ys)³, divided by the quartic term etas (both in units of hcBₑX) equals (1 + 3·ys + ys²)/(1 + ys)⁶. -/
theorem harmonic_diatomic_ratio_of_energy_lowering_to_quartic_term (ys etas : ℝ) (hys : 0 < ys) (eetas : etas = ys * (1 + ys) ^ 3) :
    (1 - (1 + 2 * ys) / (1 + ys) ^ 3) / etas = (1 + 3 * ys + ys ^ 2) / (1 + ys) ^ 6 := by
  subst eetas
  field_simp
  ring

end CentrifugalDistortionOfSymmetricLinearTriatomic
